import Mathlib

/-!
# Double exchange on the Bethe lattice: two steps towards the Curie temperature

Electrons on a Bethe lattice (coordination Z→∞, hopping tt/√Z) couple by infinite Hund exchange to classical spins with dd components and magnetisation mm = ⟨cos θ⟩. The following dynamical mean-field relations are premises.

Let gg be the spin-summed paramagnetic local Green's function (physically complex, here real) and u² = tt²·gg²/2. To first order in mm, half the difference of the spin-resolved Green's functions is G₋ = (gg·mm/2)/(1−u²/dd). The molecular field is −T times the Matsubara sum of tt²·gg·G₋, at temperature T with k_B = 1.

Write the paramagnetic band energies as −W·cos φ, with half-width W = √2·tt, and set s = sin φ and k = (dd−1)/(2√dd). With the Fermi function replaced by a step, the Curie temperature is W/(2π) times the integral of s²/(s²+k²) from 0 to the Fermi-level value of s.
-/

open Real

namespace DoubleExchangeOnTheBetheLattice

/-- For positive real dd, tt, mm and gg and nonzero denominators, inserting the first-order G₋ into the molecular-field summand tt²·gg·G₋ gives dd·mm·u²/(dd − u²), where u² = tt²·gg²/2. -/
theorem molecular_field_summand_eq (dd tt mm gg : ℝ) (hdd : 0 < dd) (htt : 0 < tt) (hmm : 0 < mm) (hgg : 0 < gg)
    (hne : 1 - tt ^ 2 * gg ^ 2 / (2 * dd) ≠ 0) (hne1 : dd - tt ^ 2 * gg ^ 2 / 2 ≠ 0) :
    tt ^ 2 * gg * (gg * mm / 2) / (1 - tt ^ 2 * gg ^ 2 / (2 * dd)) = dd * mm * (tt ^ 2 * gg ^ 2 / 2) / (dd - tt ^ 2 * gg ^ 2 / 2) := by
  field_simp

/-- For positive s and k, the derivative of s − k·arctan(s/k) with respect to s is s²/(s² + k²), the integrand of the Curie temperature when the Fermi function is replaced by a step. -/
theorem curie_temperature_integrand_antiderivative (s k : ℝ) (hs : 0 < s) (hk : 0 < k) :
    deriv (fun s ↦ s - k * arctan (s / k)) s = s ^ 2 / (s ^ 2 + k ^ 2) := by
  have hder : HasDerivAt (fun s ↦ s - k * arctan (s / k)) _ s :=
    (hasDerivAt_id' _).fun_sub (((hasDerivAt_id' _).div_const k).arctan.const_mul k)
  rw [hder.deriv]
  field_simp
  ring

end DoubleExchangeOnTheBetheLattice
